import Mathlib

/-!
# Uniform electron gas: an exchange-hole identity and a model exchange-correlation energy

Consider a uniform electron gas at zero temperature, in effective atomic units.

Without interaction, the unpolarised gas of density n has the exchange hole −(9n/2)[j₁(x)/x]², where x is the Fermi wave number times the electron separation. Its energy involves the integral of j₁(x)²/x. The spherical Bessel functions are j₀(x) = sin x/x and j₁(x) = (sin x − x cos x)/x²; the symbol jo denotes j₁(x).

The symbol y is the density parameter rs, defined by n = 3/(4πrs³). The interaction energy per electron is assumed to be u(y) = −cc/y − aa/(y + bb), where −cc/y is the exchange energy and aa and bb are model parameters; cc, aa and bb are positive. Coupling-constant integration gives the exchange-correlation energy per electron, exy = y⁻² ∫₀^y s u(s) ds. Its closed form for this model is taken as a hypothesis.
-/

open Real

namespace UniformElectronGasAnExchangeHole

/-- For x > 0, the derivative of j₀(x)² + j₁(x)² with respect to x is −4 j₁(x)²/x. -/
theorem deriv_sum_of_squared_spherical_bessel (x jo : ℝ) (hx : 0 < x) (ejo : jo = (sin x - x * cos x) / x ^ 2) :
    deriv (fun x ↦ (sin x / x) ^ 2 + ((sin x - x * cos x) / x ^ 2) ^ 2) x = (-4) * jo ^ 2 / x := by
  subst ejo
  have hder : HasDerivAt (fun x ↦ (sin x / x) ^ 2 + ((sin x - x * cos x) / x ^ 2) ^ 2) _ x :=
    (((hasDerivAt_id' _).sin.fun_div (hasDerivAt_id' _) (by positivity)).fun_pow 2).fun_add ((((hasDerivAt_id' _).sin.fun_sub ((hasDerivAt_id' _).fun_mul (hasDerivAt_id' _).cos)).fun_div ((hasDerivAt_id' _).fun_pow 2) (by positivity)).fun_pow 2)
  rw [hder.deriv]
  grind

/-- For y > 0 and the model exchange-correlation energy exy = −cc/y − aa·[y − bb·ln(1 + y/bb)]/y², the combination 2·exy + y·d(exy)/dy equals the model interaction energy per electron, −cc/y − aa/(y + bb). -/
theorem model_interaction_energy_from_xc_energy (y cc aa bb exy : ℝ) (hy : 0 < y) (hcc : 0 < cc) (haa : 0 < aa) (hbb : 0 < bb)
    (eexy : exy = (-cc) / y - aa * (y - bb * log (1 + y / bb)) / y ^ 2) :
    2 * exy + y * deriv (fun y ↦ (-cc) / y - aa * (y - bb * log (1 + y / bb)) / y ^ 2) y = (-cc) / y - aa / (y + bb) := by
  subst eexy
  have hder : HasDerivAt (fun y ↦ (-cc) / y - aa * (y - bb * log (1 + y / bb)) / y ^ 2) _ y :=
    ((hasDerivAt_const _ (-cc)).fun_div (hasDerivAt_id' _) (by positivity)).fun_sub ((((hasDerivAt_id' _).fun_sub (((((hasDerivAt_id' _).div_const bb).const_add 1).log (by positivity)).const_mul bb)).const_mul aa).fun_div ((hasDerivAt_id' _).fun_pow 2) (by positivity))
  rw [hder.deriv]
  field_simp
  ring

end UniformElectronGasAnExchangeHole
